import Mathlib

/-!
# Metal ions on silanol sites: isotherm with the acidity constant

Oxidised silicon is in equilibrium with an ideal dilute solution of metal ions. Each surface site is SiOH, SiO⁻ or SiOM, independently of the others, and surface electrostatics is neglected. A metal ion M replaces the proton of SiOH with exchange constant kx; ka is the acidity constant of SiOH. The concentrations of H⁺ and free M are hy and mf; ka, hy and mf are in mol/L.

In the statistical description, energies are in units of k_BT: gO, gH and gM are the free energies of a site as SiO⁻, SiOH and SiOM, uH and uM the chemical potentials of H⁺ and M, sH and sM their standard values. KS is the exchange constant; KaS, cH and cMet are the acidity constant and the concentrations of H⁺ and free M, each divided by 1 mol/L. thS is the metal-occupied fraction given by the isotherm.
-/

open Real

namespace MetalIonsOnSilanolSitesIsotherm

/-- The derivative of the logarithm of the one-site grand partition function with respect to the metal ion's chemical potential uM equals the isotherm expression thS. -/
theorem deriv_log_partition_function_eq_isotherm (gO gH gM sH sM uH uM KS KaS cH cMet thS : ℝ) (eKS : KS = exp (-(gM + sH - gH - sM)))
    (eKaS : KaS = exp (-(gO + sH - gH))) (ecH : cH = exp (uH - sH))
    (ecMet : cMet = exp (uM - sM)) (ethS : thS = KS * cMet / (cH + KaS + KS * cMet)) :
    deriv (fun uM ↦ log (exp (-gO) + exp (uH - gH) + exp (uM - gM))) uM = thS := by
  subst ethS ecMet ecH eKaS eKS
  have hder : HasDerivAt (fun uM ↦ log (exp (-gO) + exp (uH - gH) + exp (uM - gM))) _ uM :=
    (((hasDerivAt_id' _).sub_const gM).exp.const_add (exp (-gO) + exp (uH - gH))).log (by positivity)
  rw [hder.deriv]
  simp only [Real.exp_add, Real.exp_sub, Real.exp_neg]
  field_simp
  ring

/-- At the free metal concentration (hy + ka)/kx, the isotherm gives a metal-occupied fraction of one half. -/
theorem half_occupation_at_metal_concentration (kx ka hy : ℝ) (hkx : 0 < kx) (hka : 0 < ka) (hhy : 0 < hy) :
    kx * ((hy + ka) / kx) / (hy + ka + kx * ((hy + ka) / kx)) = 1 / 2 := by
  field_simp
  ring

/-- The isotherm that leaves out the SiO⁻ sites gives a metal-occupied fraction larger than that of the full isotherm by the relative amount ka/(hy + kx·mf). -/
theorem relative_excess_without_deprotonated_sites (kx ka hy mf : ℝ) (hkx : 0 < kx) (hka : 0 < ka) (hhy : 0 < hy) (hmf : 0 < mf) :
    kx * mf / (hy + kx * mf) / (kx * mf / (hy + ka + kx * mf)) - 1 = ka / (hy + kx * mf) := by
  field_simp
  ring

end MetalIonsOnSilanolSitesIsotherm
